import Mathlib

/-!
# Steady heat conduction in a heated die: mean temperature rise and lateral modes

A prismatic die of thickness ts and constant conductivity ks is steadily heated at its face, z = 0; z is depth. Its sides are adiabatic. The base, z = ts, gives off a flux equal to the uniform coefficient hs times the temperature rise above the coolant. The heating power per face area is ps. The cross-sectional mean rise is u(z) = ps·(1/hs + (ts − z)/ks), the mean face rise is Θ = u(0), and the Biot number is β = hs·ts/ks.

A cosine flux pattern of unit amplitude and lateral wavenumber lam produces a rise of amplitude

f(z) = [cosh(lam·(ts − z)) + (hs/(ks·lam))·sinh(lam·(ts − z))] / [ks·lam·sinh(lam·ts) + hs·cosh(lam·ts)].

Zs is that pattern's face rise per unit flux. The expressions for u and f are taken as given; ks, hs, ts, ps and lam are positive.
-/

open Real

namespace SteadyHeatConductionInAHeated

/-- At any depth z > 0, the conductive flux −ks·u′(z) of the linear mean profile equals the heating power per area ps. -/
theorem mean_profile_conducts_mean_flux (ks hs ts z ps : ℝ) (hks : 0 < ks) (hhs : 0 < hs) (hts : 0 < ts) (hz : 0 < z)
    (hps : 0 < ps) :
    (-ks) * deriv (fun z ↦ ps * (1 / hs + (ts - z) / ks)) z = ps := by
  have hder : HasDerivAt (fun z ↦ ps * (1 / hs + (ts - z) / ks)) _ z :=
    ((((hasDerivAt_id' _).const_sub ts).div_const ks).const_add (1 / hs)).const_mul ps
  rw [hder.deriv]
  field_simp

/-- For the linear mean profile, the flux hs·u(ts) given off at the base equals the heating power per area ps. -/
theorem mean_profile_base_flux_eq_mean_flux (ks hs ts ps : ℝ) (hks : 0 < ks) (hhs : 0 < hs) (hts : 0 < ts) (hps : 0 < ps) :
    hs * (ps * (1 / hs + (ts - ts) / ks)) = ps := by
  field_simp
  ring

/-- The mode profile f carries unit conductive flux at the heated face: −ks·f′(0) = 1. -/
theorem mode_profile_has_unit_flux_at_face (ks hs ts lam : ℝ) (hks : 0 < ks) (hhs : 0 < hs) (hts : 0 < ts) (hlam : 0 < lam) :
    (-ks) * deriv (fun z ↦ (cosh (lam * (ts - z)) + hs / (ks * lam) * sinh (lam * (ts - z))) / (ks * lam * sinh (lam * ts) + hs * cosh (lam * ts))) 0 = 1 := by
  have hder : HasDerivAt (fun z ↦ (cosh (lam * (ts - z)) + hs / (ks * lam) * sinh (lam * (ts - z))) / (ks * lam * sinh (lam * ts) + hs * cosh (lam * ts))) _ 0 :=
    ((((hasDerivAt_id' _).const_sub ts).const_mul lam).cosh.fun_add ((((hasDerivAt_id' _).const_sub ts).const_mul lam).sinh.const_mul (hs / (ks * lam)))).div_const (ks * lam * sinh (lam * ts) + hs * cosh (lam * ts))
  rw [hder.deriv]
  field_simp
  ring

/-- At the base, the conductive flux of the mode profile f equals the flux given off to the coolant: −ks·f′(ts) = hs·f(ts). -/
theorem mode_profile_satisfies_base_condition (ks hs ts lam : ℝ) (hks : 0 < ks) (hhs : 0 < hs) (hts : 0 < ts) (hlam : 0 < lam) :
    (-ks) * deriv (fun z ↦ (cosh (lam * (ts - z)) + hs / (ks * lam) * sinh (lam * (ts - z))) / (ks * lam * sinh (lam * ts) + hs * cosh (lam * ts))) ts = hs * ((cosh (lam * (ts - ts)) + hs / (ks * lam) * sinh (lam * (ts - ts))) / (ks * lam * sinh (lam * ts) + hs * cosh (lam * ts))) := by
  have hder : HasDerivAt (fun z ↦ (cosh (lam * (ts - z)) + hs / (ks * lam) * sinh (lam * (ts - z))) / (ks * lam * sinh (lam * ts) + hs * cosh (lam * ts))) _ ts :=
    ((((hasDerivAt_id' _).const_sub ts).const_mul lam).cosh.fun_add ((((hasDerivAt_id' _).const_sub ts).const_mul lam).sinh.const_mul (hs / (ks * lam)))).div_const (ks * lam * sinh (lam * ts) + hs * cosh (lam * ts))
  rw [hder.deriv]
  simp only [Real.sinh_eq, Real.cosh_eq, Real.tanh_eq_sinh_div_cosh]
  field_simp
  ring

/-- The face value f(0) of the mode profile equals Zs = [1 + (hs/(ks·lam))·tanh(lam·ts)] / [hs + ks·lam·tanh(lam·ts)]. -/
theorem mode_profile_face_value_in_tanh_form (ks hs ts lam Zs : ℝ) (hks : 0 < ks) (hhs : 0 < hs) (hts : 0 < ts) (hlam : 0 < lam)
    (eZs : Zs = (1 + hs / (ks * lam) * tanh (lam * ts)) / (hs + ks * lam * tanh (lam * ts))) :
    (cosh (lam * (ts - 0)) + hs / (ks * lam) * sinh (lam * (ts - 0))) / (ks * lam * sinh (lam * ts) + hs * cosh (lam * ts)) = Zs := by
  subst eZs
  simp only [Real.sinh_eq, Real.cosh_eq, Real.tanh_eq_sinh_div_cosh]
  field_simp
  ring

/-- Doubling the base coefficient changes the mean face rise per unit flux, Θ/ps = 1/hs + ts/ks, by the relative amount −1/[2(1 + β)]. -/
theorem mean_face_rise_relative_change_of_doubled_base_coefficient (ks hs ts : ℝ) (hks : 0 < ks) (hhs : 0 < hs) (hts : 0 < ts) :
    (1 / (2 * hs) + ts / ks) / (1 / hs + ts / ks) - 1 = (-1) / (2 * (1 + hs * ts / ks)) := by
  field_simp
  ring

/-- Halving the thickness changes the mean face rise per unit flux by the relative amount −β/[2(1 + β)]. -/
theorem mean_face_rise_relative_change_of_halved_thickness (ks hs ts : ℝ) (hks : 0 < ks) (hhs : 0 < hs) (hts : 0 < ts) :
    (1 / hs + ts / (2 * ks)) / (1 / hs + ts / ks) - 1 = (-(hs * ts / ks)) / (2 * (1 + hs * ts / ks)) := by
  field_simp
  ring

/-- Halving the conductivity changes the mean face rise per unit flux by the relative amount β/(1 + β). -/
theorem mean_face_rise_relative_change_of_halved_conductivity (ks hs ts : ℝ) (hks : 0 < ks) (hhs : 0 < hs) (hts : 0 < ts) :
    (1 / hs + 2 * ts / ks) / (1 / hs + ts / ks) - 1 = hs * ts / ks / (1 + hs * ts / ks) := by
  field_simp
  ring

end SteadyHeatConductionInAHeated
